import Mathlib

/-!
# DRAM capacitor with a half-supply plate: sensitivity of the lifetime gain to polarity asymmetry

A DRAM storage node sits at V_dd for a fraction d of the time and at ground otherwise. At constant node-minus-plate voltage V, the capacitor's life is τ₀·exp(−g|V|) for V ≥ 0 and τ₀·exp(−g(1 + es)|V|) for V < 0, with g > 0. Thus es is the relative polarity asymmetry of the voltage coefficient. Damage adds linearly, and the data switch instantaneously with a period much shorter than the lifetime, so the inverse lifetime is the time average of the inverse life. Write xs = g·V_dd/2. Moving the plate from ground to V_dd/2 multiplies the lifetime by a gain G, which equals G₀ when es = 0. These premises give G/G₀ = 1/(d + (1 − d)·exp(es·xs)). The theorems take this expression as given and differentiate it with respect to es at fixed d and xs.
-/

open Real

namespace DramCapacitorWithAHalfSupply

/-- For xs > 0, d > 0 and a nonzero denominator, the derivative of the gain ratio G/G₀ with respect to the asymmetry es is −(1 − d)·xs·exp(es·xs)/(d + (1 − d)·exp(es·xs))². -/
theorem gain_ratio_deriv_wrt_asymmetry (xs es d : ℝ) (hxs : 0 < xs) (hd : 0 < d) (hne : d + (1 - d) * exp (es * xs) ≠ 0)
    (hne1 : (d + (1 - d) * exp (es * xs)) ^ 2 ≠ 0) :
    deriv (fun es ↦ 1 / (d + (1 - d) * exp (es * xs))) es = (-(1 - d)) * xs * exp (es * xs) / (d + (1 - d) * exp (es * xs)) ^ 2 := by
  have hder : HasDerivAt (fun es ↦ 1 / (d + (1 - d) * exp (es * xs))) _ es :=
    (hasDerivAt_const _ 1).fun_div ((((hasDerivAt_id' _).mul_const xs).exp.const_mul (1 - d)).const_add d) hne
  rw [hder.deriv]
  ring

/-- For xs > 0 and d > 0, the derivative of the gain ratio G/G₀ with respect to the asymmetry es, taken at es = 0, is −(1 − d)·xs. -/
theorem gain_ratio_deriv_at_zero_asymmetry (xs d : ℝ) (hxs : 0 < xs) (hd : 0 < d) (hne : d + (1 - d) * exp (0 * xs) ≠ 0) :
    deriv (fun es ↦ 1 / (d + (1 - d) * exp (es * xs))) 0 = (-(1 - d)) * xs := by
  have hder : HasDerivAt (fun es ↦ 1 / (d + (1 - d) * exp (es * xs))) _ 0 :=
    (hasDerivAt_const _ 1).fun_div ((((hasDerivAt_id' _).mul_const xs).exp.const_mul (1 - d)).const_add d) (by positivity)
  rw [hder.deriv]
  simp
  ring

end DramCapacitorWithAHalfSupply
